import Mathlib

/-!
# Precession of an elliptical orbit under isotropic cubic stiffness

Two degenerate vibration modes of a disk, without rotation or damping, have displacements x and y. The point z = x + iy has the acceleration −ws²·z − bs·|z|²·z, with linear frequency ws and hardening cubic coefficient bs > 0.

In the first two theorems, z = a·exp(i·ws·t) + c·exp(−i·ws·t), with ma = |a| and mc = |c|. The orbit is an ellipse with semi-major axis sa = ma + mc and semi-minor axis sq = ma − mc, run in the positive sense. First-order averaging, taken as a premise, gives the phase of a the rate bs/(2ws)·(ma² + 2mc²) and the phase of c the rate −bs/(2ws)·(2ma² + mc²).

In the last theorem, sa and sq are the largest and smallest distances from the origin, v is the squared distance, and En and L2 are the energy and the squared angular momentum, for unit modal mass.
-/

open Real

namespace PrecessionOfAnEllipticalOrbitUnder

/-- Half the sum of the two averaged phase rates, which is the precession rate of the ellipse, equals −bs·sa·sq/(4ws). -/
theorem half_sum_of_phase_rates_eq_precession_rate (sa sq bs ws ma mc : ℝ) (hsa : 0 < sa) (hsq : 0 < sq) (hbs : 0 < bs) (hws : 0 < ws)
    (ema : ma = (sa + sq) / 2) (emc : mc = (sa - sq) / 2) :
    (bs / (2 * ws) * (ma ^ 2 + 2 * mc ^ 2) - bs / (2 * ws) * (2 * ma ^ 2 + mc ^ 2)) / 2 = (-bs) * sa * sq / (4 * ws) := by
  subst emc ema
  ring

/-- Half the difference of the two averaged phase rates, which is the shift of the oscillation frequency, equals 3bs·(sa² + sq²)/(8ws). -/
theorem half_difference_of_phase_rates_eq_frequency_shift (sa sq bs ws ma mc : ℝ) (hsa : 0 < sa) (hsq : 0 < sq) (hbs : 0 < bs) (hws : 0 < ws)
    (ema : ma = (sa + sq) / 2) (emc : mc = (sa - sq) / 2) :
    (bs / (2 * ws) * (ma ^ 2 + 2 * mc ^ 2) + bs / (2 * ws) * (2 * ma ^ 2 + mc ^ 2)) / 2 = 3 * bs * (sa ^ 2 + sq ^ 2) / (8 * ws) := by
  subst emc ema
  ring

/-- With the given energy and squared angular momentum, the cubic polynomial in v that equals (dv/dt)²/4 in the radial energy equation factors into (v − sq²), (sa² − v) and ws² + bs·(v + sq² + sa²)/2. -/
theorem radial_polynomial_factors_at_turning_points (sa sq bs ws v L2 En : ℝ) (hsa : 0 < sa) (hsq : 0 < sq) (hbs : 0 < bs) (hws : 0 < ws)
    (hv : 0 < v) (eL2 : L2 = sa ^ 2 * sq ^ 2 * (ws ^ 2 + bs * (sa ^ 2 + sq ^ 2) / 2))
    (eEn : En = L2 / (2 * sa ^ 2) + ws ^ 2 * sa ^ 2 / 2 + bs * sa ^ 4 / 4) :
    2 * En * v - L2 - ws ^ 2 * v ^ 2 - bs * v ^ 3 / 2 = (v - sq ^ 2) * (sa ^ 2 - v) * (ws ^ 2 + bs * (v + sq ^ 2 + sa ^ 2) / 2) := by
  subst eEn eL2
  field_simp
  ring

end PrecessionOfAnEllipticalOrbitUnder
